import Mathlib

/-!
# Uniform-solid approximation to a stack of heated tiers

A DRAM stack of M identical tiers is cooled through one face, held at the sink temperature; all other faces are adiabatic. Conduction is steady and one-dimensional, with constant conductivities, and z is the distance from the cooled face. Each tier has thickness ps and area-specific thermal resistance Rs (die and bonding layer in series). The circuit layer of tier n is a sheet at z = n·ps releasing the power per area qs.

A uniformly heated solid with the same height M·ps, total power and end-to-end resistance has conductivity ps/Rs and power density qs/ps. Its temperature rise above the sink is taken as θ(z) = qs·Rs·(M·z/ps − (z/ps)²/2). The centred solid is this solid shifted by ps/2 away from the sink and joined to it through an unheated resistance Rs/2 carrying the whole flux M·qs. All variables are positive reals.
-/

open Real

namespace UniformSolidApproximationToAStack

/-- In the uniform solid, the heat flux toward the sink, (ps/Rs)·dθ/dz, equals the power density qs/ps times the distance M·ps − z to the adiabatic far face. -/
theorem uniform_solid_heat_flux_toward_sink (M z qs Rs ps : ℝ) (hM : 0 < M) (hz : 0 < z) (hqs : 0 < qs) (hRs : 0 < Rs) (hps : 0 < ps) :
    ps / Rs * deriv (fun z ↦ qs * Rs * (M * z / ps - (z / ps) ^ 2 / 2)) z = qs / ps * (M * ps - z) := by
  have hder : HasDerivAt (fun z ↦ qs * Rs * (M * z / ps - (z / ps) ^ 2 / 2)) _ z :=
    ((((hasDerivAt_id' _).const_mul M).div_const ps).fun_sub ((((hasDerivAt_id' _).div_const ps).fun_pow 2).div_const 2)).const_mul (qs * Rs)
  rw [hder.deriv]
  grind

/-- The temperature rise of the centred solid at circuit layer n, which is the step M·qs·Rs/2 across the added resistance plus θ(n·ps − ps/2), equals qs·Rs·(M·n − n²/2 + n/2 − 1/8). -/
theorem centred_solid_rise_at_circuit_layer (n M qs Rs ps : ℝ) (hn : 0 < n) (hM : 0 < M) (hqs : 0 < qs) (hRs : 0 < Rs) (hps : 0 < ps) :
    M * qs * Rs / 2 + qs * Rs * (M * (n * ps - ps / 2) / ps - ((n * ps - ps / 2) / ps) ^ 2 / 2) = qs * Rs * (M * n - n ^ 2 / 2 + n / 2 - 1 / 8) := by
  field_simp
  ring

end UniformSolidApproximationToAStack
